import Mathlib

/-!
# Ambipolar diffusivity of a proton and its counter-ion

A fully dissociated monovalent acid diffuses in a uniform medium. Protons and anions are ideal solutes with Nernst–Planck fluxes and constant positive diffusivities DH and DA. Their sum is Ss = DH + DA, and bs = (DH − DA)/Ss is the mobility contrast. Under local electroneutrality both ions share the ambipolar diffusivity Das = 2·DH·DA/Ss.

If Poisson's equation is kept instead, a weak grating of wavenumber q on a uniform neutral background has two modes, each decaying as exp(−Dq²t). With s = q²/κ² > 0, where κ is the inverse Debye length, their diffusivities D solve the characteristic equation

s·D² − Ss·(s + 1/2)·D + DH·DA·(1 + s) = 0.

With rad = √(1 + 4·bs²·s·(1 + s)), its roots are Dms = Ss·(1 + 2s − rad)/(4s) for the slow mode and Dps = Ss·(1 + 2s + rad)/(4s) for the fast mode.
-/

open Real

namespace AmbipolarDiffusivityOfAProtonAnd

/-- The ambipolar diffusivity equals the proton diffusivity times 1 − bs. -/
theorem ambipolar_diffusivity_from_proton_diffusivity (DH DA Ss Das bs : ℝ) (hDH : 0 < DH) (hDA : 0 < DA) (eSs : Ss = DH + DA)
    (eDas : Das = 2 * DH * DA / Ss) (ebs : bs = (DH - DA) / Ss) :
    DH * (1 - bs) = Das := by
  subst ebs eDas eSs
  field_simp
  ring

/-- The ambipolar diffusivity equals the anion diffusivity times 1 + bs. -/
theorem ambipolar_diffusivity_from_anion_diffusivity (DH DA Ss Das bs : ℝ) (hDH : 0 < DH) (hDA : 0 < DA) (eSs : Ss = DH + DA)
    (eDas : Das = 2 * DH * DA / Ss) (ebs : bs = (DH - DA) / Ss) :
    DA * (1 + bs) = Das := by
  subst ebs eDas eSs
  field_simp
  ring

/-- The ambipolar diffusivity equals half the sum of the two ionic diffusivities times 1 − bs². -/
theorem ambipolar_diffusivity_from_sum_and_contrast (DH DA Ss Das bs : ℝ) (hDH : 0 < DH) (hDA : 0 < DA) (eSs : Ss = DH + DA)
    (eDas : Das = 2 * DH * DA / Ss) (ebs : bs = (DH - DA) / Ss) :
    Ss * (1 - bs ^ 2) / 2 = Das := by
  subst ebs eDas eSs
  field_simp
  ring

/-- The sum of the reciprocal ionic diffusivities times the ambipolar diffusivity is 2: Das is the harmonic mean of DH and DA. -/
theorem ambipolar_diffusivity_is_harmonic_mean (DH DA Ss Das : ℝ) (hDH : 0 < DH) (hDA : 0 < DA) (eSs : Ss = DH + DA)
    (eDas : Das = 2 * DH * DA / Ss) :
    (1 / DH + 1 / DA) * Das = 2 := by
  subst eDas eSs
  field_simp
  ring

/-- The discriminant of the characteristic equation for the mode diffusivities equals Ss²·(1 + 4·bs²·s·(1 + s))/4. -/
theorem discriminant_of_characteristic_equation (DH DA s Ss bs : ℝ) (hDH : 0 < DH) (hDA : 0 < DA) (hs : 0 < s) (eSs : Ss = DH + DA)
    (ebs : bs = (DH - DA) / Ss) :
    Ss ^ 2 * (s + 1 / 2) ^ 2 - 4 * s * DH * DA * (1 + s) = Ss ^ 2 * (1 + 4 * bs ^ 2 * s * (1 + s)) / 4 := by
  subst ebs eSs
  field_simp
  ring

/-- The product of the differences DH − Das and Das − DA between the ionic and ambipolar diffusivities equals bs²·Ss·Das/2. -/
theorem product_of_ambipolar_gaps_to_ionic_diffusivities (DH DA Ss Das bs : ℝ) (hDH : 0 < DH) (hDA : 0 < DA) (eSs : Ss = DH + DA)
    (eDas : Das = 2 * DH * DA / Ss) (ebs : bs = (DH - DA) / Ss) :
    (DH - Das) * (Das - DA) = bs ^ 2 * Ss * Das / 2 := by
  subst ebs eDas eSs
  field_simp
  ring

/-- The fast-mode diffusivity minus the slow-mode diffusivity equals Ss·rad/(2s). -/
theorem gap_between_fast_and_slow_mode_diffusivities (DH DA s Ss bs rad Dms Dps : ℝ) (hDH : 0 < DH) (hDA : 0 < DA) (hs : 0 < s)
    (eSs : Ss = DH + DA) (ebs : bs = (DH - DA) / Ss)
    (erad : rad = √(1 + 4 * bs ^ 2 * s * (1 + s)))
    (eDms : Dms = Ss / (4 * s) * (1 + 2 * s - rad))
    (eDps : Dps = Ss / (4 * s) * (1 + 2 * s + rad)) :
    Dps - Dms = Ss * rad / (2 * s) := by
  subst eDps eDms erad ebs eSs
  ring

/-- The ambipolar diffusivity falls short of twice the anion diffusivity by 2·DA²/Ss. -/
theorem ambipolar_shortfall_from_twice_anion_diffusivity (DH DA Ss Das : ℝ) (hDH : 0 < DH) (hDA : 0 < DA) (eSs : Ss = DH + DA)
    (eDas : Das = 2 * DH * DA / Ss) :
    2 * DA - Das = 2 * DA ^ 2 / Ss := by
  subst eDas eSs
  field_simp
  ring

/-- At fixed proton diffusivity, the logarithmic sensitivity of the ambipolar diffusivity to the anion diffusivity, DA·∂(ln Das)/∂DA, equals DH/Ss. -/
theorem log_sensitivity_to_anion_diffusivity (DH DA Ss : ℝ) (hDH : 0 < DH) (hDA : 0 < DA) (eSs : Ss = DH + DA) :
    DA * deriv (fun DA ↦ log (2 * DH * DA / (DH + DA))) DA = DH / Ss := by
  subst eSs
  have hder : HasDerivAt (fun DA ↦ log (2 * DH * DA / (DH + DA))) _ DA :=
    (((hasDerivAt_id' _).const_mul (2 * DH)).fun_div ((hasDerivAt_id' _).const_add DH) (by positivity)).log (by positivity)
  rw [hder.deriv]
  field_simp
  ring

/-- At fixed anion diffusivity, the logarithmic sensitivity of the ambipolar diffusivity to the proton diffusivity, DH·∂(ln Das)/∂DH, equals DA/Ss. -/
theorem log_sensitivity_to_proton_diffusivity (DH DA Ss : ℝ) (hDH : 0 < DH) (hDA : 0 < DA) (eSs : Ss = DH + DA) :
    DH * deriv (fun DH ↦ log (2 * DH * DA / (DH + DA))) DH = DA / Ss := by
  subst eSs
  have hder : HasDerivAt (fun DH ↦ log (2 * DH * DA / (DH + DA))) _ DH :=
    ((((hasDerivAt_id' _).const_mul 2).mul_const DA).fun_div ((hasDerivAt_id' _).add_const DA) (by positivity)).log (by positivity)
  rw [hder.deriv]
  field_simp
  ring

end AmbipolarDiffusivityOfAProtonAnd
